import Mathlib

/-!
# Output of a capacitive displacement sensor with a finite-gain charge amplifier

A movable plate between two fixed electrodes is connected to the inverting input of a linear amplifier with a single pole and zero output resistance. The input node carries no net charge, and the plate is at rest during a reading. The electrodes, driven at +vdr and −vdr, form the capacitances c1 and c2 with the plate. For parallel plates without fringing fields these are 1/(1 − xi) and 1/(1 + xi) times the rest capacitance, where xi is the displacement towards electrode 1 divided by the rest gap.

cpar is the capacitance from the input node to ground, cfb the feedback capacitance, and ct = cfb + c1 + c2 + cpar. ga is the open-loop gain at zero frequency (positive) and ta the time constant of the amplifier's pole. vx and vout are the steady node and output voltages, q = (c1 − c2)·vdr is the signal charge, and w is the output voltage at time t after the drive is switched on.
-/

open Real

namespace OutputOfACapacitiveDisplacementSensor

/-- The difference of the two sensor capacitances, in units of the rest capacitance, is 2·xi/(1 − xi²). -/
theorem capacitance_difference_of_parallel_plates (xi : ℝ) (hxi : 0 < xi) (hne : 1 - xi ≠ 0) (hne1 : 1 - xi ^ 2 ≠ 0) :
    1 / (1 - xi) - 1 / (1 + xi) = 2 * xi / (1 - xi ^ 2) := by
  field_simp
  ring

/-- The stated static output voltage, together with the node voltage −vout/ga, satisfies the charge balance at the input node. -/
theorem static_output_satisfies_charge_balance (c1 c2 cpar cfb ga vdr vout vx : ℝ) (hc1 : 0 < c1) (hc2 : 0 < c2) (hcpar : 0 < cpar)
    (hcfb : 0 < cfb) (hga : 0 < ga) (hvdr : 0 < vdr)
    (evout : vout = (-(c1 - c2)) * vdr / (cfb + (cfb + c1 + c2 + cpar) / ga))
    (evx : vx = (-vout) / ga) :
    c1 * (vx - vdr) + c2 * (vx + vdr) + cpar * vx = cfb * (vout - vx) := by
  subst evx evout
  field_simp
  ring

/-- At fixed capacitances and charge, the relative change of the static output per relative change of the open-loop gain, for infinitesimal changes, is 1/(1 + ga·cfb/ct). -/
theorem relative_sensitivity_of_output_to_gain (cfb ga ct : ℝ) (hcfb : 0 < cfb) (hga : 0 < ga) (hct : 0 < ct) :
    ga * deriv (fun ga ↦ log (1 / (cfb + ct / ga))) ga = 1 / (1 + ga * cfb / ct) := by
  have hder : HasDerivAt (fun ga ↦ log (1 / (cfb + ct / ga))) _ ga :=
    ((hasDerivAt_const _ 1).fun_div (((hasDerivAt_const _ ct).fun_div (hasDerivAt_id' _) (by positivity)).const_add cfb) (by positivity)).log (by positivity)
  rw [hder.deriv]
  field_simp
  ring

/-- The exponential step response w satisfies the single-pole amplifier equation with the node voltage (q + cfb·w)/ct. -/
theorem step_response_satisfies_amplifier_equation (cfb ga t ta q ct w : ℝ) (hcfb : 0 < cfb) (hga : 0 < ga) (ht : 0 < t) (hta : 0 < ta)
    (hq : 0 < q) (hct : 0 < ct)
    (ew : w = (-(ga * q / ct)) / (1 + ga * cfb / ct) * (1 - exp ((-(1 + ga * cfb / ct)) * t / ta))) :
    ta * deriv (fun t ↦ (-(ga * q / ct)) / (1 + ga * cfb / ct) * (1 - exp ((-(1 + ga * cfb / ct)) * t / ta))) t + w = (-ga) * (q + cfb * w) / ct := by
  subst ew
  have hder : HasDerivAt (fun t ↦ (-(ga * q / ct)) / (1 + ga * cfb / ct) * (1 - exp ((-(1 + ga * cfb / ct)) * t / ta))) _ t :=
    ((((hasDerivAt_id' _).const_mul (-(1 + ga * cfb / ct))).div_const ta).exp.const_sub 1).const_mul ((-(ga * q / ct)) / (1 + ga * cfb / ct))
  rw [hder.deriv]
  field_simp
  ring

/-- The amplitude of the exponential step response equals the magnitude of the static output, q/(cfb + ct/ga). -/
theorem step_response_amplitude_eq_static_output (cfb ga q ct : ℝ) (hcfb : 0 < cfb) (hga : 0 < ga) (hq : 0 < q) (hct : 0 < ct) :
    ga * q / ct / (1 + ga * cfb / ct) = q / (cfb + ct / ga) := by
  field_simp
  ring

end OutputOfACapacitiveDisplacementSensor
